import Mathlib

/-!
# The average fermion sign: variance of the sign and the cycle recursion for three electrons

Path-integral sampling of electrons at inverse temperature β uses a positive bosonic weight and carries Fermi statistics in the permutation sign s = ±1. Its mean, q = Z_F/Z_B > 0, is the ratio of the fermionic and bosonic partition functions, so s = ±1 occurs with probability (1 ± q)/2.

For ν noninteracting electrons of equal spin, sorting permutations by cycle length gives the recursion Z(ν) = (1/ν) Σₖ (−1)ᵏ⁻¹ pₖ Z(ν−k), with k = 1, …, ν and Z(0) = 1, where pₖ is the one-electron partition function at inverse temperature kβ. This recursion is taken as given and applied to three one-electron states with positive Boltzmann factors x, y and w. The symbols g1, g2 and g3 stand for p₁, p₂ and p₃, with pₖ = xᵏ + yᵏ + wᵏ. Thus Z(1) = g1 and Z(2) = (g1² − g2)/2.
-/

open Real

namespace TheAverageFermionSignVarianceOf

/-- A sign that equals +1 with probability (1 + q)/2 and −1 with probability (1 − q)/2 has variance 1 − q² about its mean q. -/
theorem sign_variance_eq_one_sub_mean_sq (q : ℝ) (hq : 0 < q) :
    (1 + q) / 2 * (1 - q) ^ 2 + (1 - q) / 2 * (1 + q) ^ 2 = 1 - q ^ 2 := by
  ring

/-- For three free electrons of equal spin in three one-electron states, the recursion expression (g1·Z(2) − g2·Z(1) + g3)/3 equals x·y·w, the product of the three Boltzmann factors. -/
theorem three_fermions_in_three_states_recursion_eq_boltzmann_product (x y w g1 g2 g3 : ℝ) (hx : 0 < x) (hy : 0 < y) (hw : 0 < w) (eg1 : g1 = x + y + w)
    (eg2 : g2 = x ^ 2 + y ^ 2 + w ^ 2) (eg3 : g3 = x ^ 3 + y ^ 3 + w ^ 3) :
    (g1 * (g1 ^ 2 - g2) / 2 - g2 * g1 + g3) / 3 = x * y * w := by
  subst eg3 eg2 eg1
  ring

end TheAverageFermionSignVarianceOf
